import Mathlib

/-!
# Incorporation efficiency of a vicinal surface with a finite step attachment rate

Adatoms arrive on a vicinal surface at a uniform rate Fl per unit area, diffuse with coefficient Ds and desorb with lifetime taus, without interacting or forming islands. Steps are straight, equally spaced and at rest. One terrace of width L occupies −L/2 ≤ x ≤ L/2. The diffusion length is lam = √(Ds·taus). Both edges capture adatoms with attachment coefficient k = Ds/d, where d is the attachment length; d = 0 means perfect absorption.

With u = L/(2·lam) and eps = (d/lam)·tanh u, the steady-state density is taken as n(x) = Fl·taus·[1 − cosh(x/lam)/((1+eps)·cosh u)]. The incorporation efficiency is the fraction of the supply Fl·L captured by the steps. The symbols eta0 = (2·lam/L)·tanh u and eta = eta0/(1+eps) denote its expressions for perfect absorption and for finite k, respectively.
-/

open Real

namespace IncorporationEfficiencyOfAVicinalSurface

/-- For the density profile n(x), the diffusion current into the two bounding steps, Ds·[n′(−L/2) − n′(L/2)], divided by the supply Fl·L equals eta = eta0/(1 + eps). -/
theorem step_current_over_supply_eq_efficiency (L lam d Fl Ds u eps eta0 eta : ℝ) (hL : 0 < L) (hlam : 0 < lam) (hd : 0 < d)
    (hFl : 0 < Fl) (hDs : 0 < Ds) (eu : u = L / (2 * lam)) (eeps : eps = d / lam * tanh u)
    (eeta0 : eta0 = 2 * lam / L * tanh (L / (2 * lam))) (eeta : eta = eta0 / (1 + eps)) :
    Ds * (deriv (fun x ↦ Fl * (lam ^ 2 / Ds) * (1 - cosh (x / lam) / ((1 + d / lam * tanh (L / (2 * lam))) * cosh (L / (2 * lam))))) ((-L) / 2) - deriv (fun x ↦ Fl * (lam ^ 2 / Ds) * (1 - cosh (x / lam) / ((1 + d / lam * tanh (L / (2 * lam))) * cosh (L / (2 * lam))))) (L / 2)) / (Fl * L) = eta := by
  subst eeta eeta0 eeps eu
  have hder1 : HasDerivAt (fun x ↦ Fl * (lam ^ 2 / Ds) * (1 - cosh (x / lam) / ((1 + d / lam * tanh (L / (2 * lam))) * cosh (L / (2 * lam))))) _ ((-L) / 2) :=
    ((((hasDerivAt_id' _).div_const lam).cosh.div_const ((1 + d / lam * tanh (L / (2 * lam))) * cosh (L / (2 * lam)))).const_sub 1).const_mul (Fl * (lam ^ 2 / Ds))
  have hder2 : HasDerivAt (fun x ↦ Fl * (lam ^ 2 / Ds) * (1 - cosh (x / lam) / ((1 + d / lam * tanh (L / (2 * lam))) * cosh (L / (2 * lam))))) _ (L / 2) :=
    ((((hasDerivAt_id' _).div_const lam).cosh.div_const ((1 + d / lam * tanh (L / (2 * lam))) * cosh (L / (2 * lam)))).const_sub 1).const_mul (Fl * (lam ^ 2 / Ds))
  rw [hder1.deriv, hder2.deriv]
  simp only [Real.sinh_eq, Real.cosh_eq, Real.tanh_eq_sinh_div_cosh]
  field_simp
  ring

/-- The reciprocal efficiency 1/eta equals its perfect-absorption value 1/eta0 plus the attachment term L/(2·k·taus), where k = Ds/d. -/
theorem inverse_efficiency_eq_inverse_perfect_absorption_add_attachment_term (L lam d Ds u eps eta0 eta taus : ℝ) (hL : 0 < L) (hlam : 0 < lam) (hd : 0 < d)
    (hDs : 0 < Ds) (eu : u = L / (2 * lam)) (eeps : eps = d / lam * tanh u)
    (eeta0 : eta0 = 2 * lam / L * tanh (L / (2 * lam))) (eeta : eta = eta0 / (1 + eps))
    (etaus : taus = lam ^ 2 / Ds) :
    1 / eta = 1 / eta0 + L / (2 * (Ds / d) * taus) := by
  subst etaus eeta eeta0 eeps eu
  rw [Real.tanh_eq_sinh_div_cosh]
  field_simp

/-- The first-order correction to the efficiency, d times its derivative with respect to the attachment length at zero attachment length, equals −(2d/L)·tanh²u. -/
theorem first_order_efficiency_correction_in_attachment_length (L lam d u : ℝ) (hL : 0 < L) (hlam : 0 < lam) (hd : 0 < d)
    (hne : 1 + 0 / lam * tanh (L / (2 * lam)) ≠ 0) (eu : u = L / (2 * lam)) :
    d * deriv (fun d ↦ 2 * lam / L * tanh (L / (2 * lam)) / (1 + d / lam * tanh (L / (2 * lam)))) 0 = (-2) * d / L * (tanh u) ^ 2 := by
  subst eu
  have hder : HasDerivAt (fun d ↦ 2 * lam / L * tanh (L / (2 * lam)) / (1 + d / lam * tanh (L / (2 * lam)))) _ 0 :=
    (hasDerivAt_const _ (2 * lam / L * tanh (L / (2 * lam)))).fun_div ((((hasDerivAt_id' _).div_const lam).mul_const (tanh (L / (2 * lam)))).const_add 1) (by positivity)
  rw [hder.deriv]
  simp only [Real.sinh_eq, Real.cosh_eq, Real.tanh_eq_sinh_div_cosh]
  field_simp
  ring

/-- The product of the expansion parameter eps and the perfect-absorption efficiency eta0 equals (2d/L)·tanh²u, the magnitude of the first-order correction. -/
theorem eps_mul_perfect_absorption_efficiency_eq (L lam d u eps eta0 : ℝ) (hL : 0 < L) (hlam : 0 < lam) (hd : 0 < d)
    (eu : u = L / (2 * lam)) (eeps : eps = d / lam * tanh u)
    (eeta0 : eta0 = 2 * lam / L * tanh (L / (2 * lam))) :
    eps * eta0 = 2 * d / L * (tanh u) ^ 2 := by
  subst eeta0 eeps eu
  field_simp

/-- The desorption lifetime taus times the approximate desorbed fraction (L²/(12·lam²))·(1 + 6d/L) equals the diffusion time L²/(12·Ds) plus the attachment time L/(2k), where k = Ds/d. -/
theorem approx_residence_time_eq_diffusion_time_add_attachment_time (L lam d Ds taus : ℝ) (hL : 0 < L) (hlam : 0 < lam) (hd : 0 < d) (hDs : 0 < Ds)
    (etaus : taus = lam ^ 2 / Ds) :
    taus * L ^ 2 / (12 * lam ^ 2) * (1 + 6 * d / L) = L ^ 2 / (12 * Ds) + L / (2 * (Ds / d)) := by
  subst etaus
  field_simp
  ring

/-- For edges with attachment lengths d₁ and d₂, the factor 1 + 3(d₁ + d₂)/L − 3(d₂ − d₁)²/(L·(L + d₁ + d₂)) in the approximate desorbed fraction reduces to 1 + 6d/L when both lengths equal d. -/
theorem unequal_edge_desorption_factor_at_equal_attachment_lengths (L d : ℝ) (hL : 0 < L) (hd : 0 < d) :
    1 + 3 * (d + d) / L - 3 * (d - d) ^ 2 / (L * (L + d + d)) = 1 + 6 * d / L := by
  ring

end IncorporationEfficiencyOfAVicinalSurface
